import Mathlib

/-!
# Characteristic polynomial of a damped polishing head with friction coupling

A polishing head of mass M makes small displacements from steady sliding, along a moving pad and into it. The contact stays closed and sliding, with normal stiffness kₙ and constant friction coefficient μ. The tangential stiffness is q1, the total normal stiffness (including kₙ) is q2, and the cross-stiffness is k_c. Viscous dampers between head and frame have coefficients d1 (tangential) and d2 (normal). Motion proportional to exp(st) requires the characteristic polynomial

D(s) = (M·s² + d1·s + q1)(M·s² + d2·s + q2) + p

to vanish, where p = k_c(μkₙ − k_c) is the coupling term. Further, cb = (d1 + d2)/2 is the mean damping, dl = (d1 − d2)/(d1 + d2) the damping imbalance, kk = (q1 + q2)/2 the mean stiffness and Dl = q1 − q2 the stiffness difference. All variables in the theorems, including s, are real.
-/

open Real

namespace CharacteristicPolynomialOfADampedPolishing

/-- For positive mass, stiffnesses, damping coefficients, coupling p and s, the characteristic polynomial expands into a quartic in s. Its coefficients, from s⁴ down to the constant term, are M², M(d1 + d2), M(q1 + q2) + d1·d2, d1·q2 + d2·q1 and q1·q2 + p. -/
theorem characteristic_polynomial_expanded_in_powers_of_s (M q1 q2 d1 d2 p s : ℝ) (hM : 0 < M) (hq1 : 0 < q1) (hq2 : 0 < q2) (hd1 : 0 < d1)
    (hd2 : 0 < d2) (hp : 0 < p) (hs : 0 < s) :
    (M * s ^ 2 + d1 * s + q1) * (M * s ^ 2 + d2 * s + q2) + p = M ^ 2 * s ^ 4 + M * (d1 + d2) * s ^ 3 + (M * (q1 + q2) + d1 * d2) * s ^ 2 + (d1 * q2 + d2 * q1) * s + q1 * q2 + p := by
  ring

/-- For positive M, p, cb, kk, dl and s, the characteristic polynomial with damping coefficients cb(1 ± dl) and stiffnesses kk ± Dl/2 is the sum of the undamped part u² − (Dl²/4 − p), the term cb·s(2u − dl·Dl) linear in the mean damping, and the quadratic term (1 − dl²)cb²s². Here u stands for M·s² + kk. -/
theorem characteristic_polynomial_in_powers_of_mean_damping (M p cb kk s Dl dl : ℝ) (hM : 0 < M) (hp : 0 < p) (hcb : 0 < cb) (hkk : 0 < kk)
    (hs : 0 < s) (hdl : 0 < dl) :
    (M * s ^ 2 + cb * (1 + dl) * s + kk + Dl / 2) * (M * s ^ 2 + cb * (1 - dl) * s + kk - Dl / 2) + p = (M * s ^ 2 + kk) ^ 2 - (Dl ^ 2 / 4 - p) + cb * s * (2 * (M * s ^ 2 + kk) - dl * Dl) + (1 - dl ^ 2) * cb ^ 2 * s ^ 2 := by
  ring

end CharacteristicPolynomialOfADampedPolishing
